import Mathlib

/-!
# Counting the vibrations of a linear molecule by symmetry species

A linear molecule has n atoms. Removing three translations and two rotations from its 3n displacements leaves 3n − 5 vibrational degrees of freedom. These are sorted into symmetry species: each Σ⁺ species counts once, and each doubly degenerate Π species counts twice.

Without a centre of inversion (point group C∞v), the vibrations are (n − 1)Σ⁺ + (n − 2)Π. With one (D∞h), the molecule has p pairs of equivalent atoms and q central atoms, where q is 0 or 1 and n = 2p + q. The vibrations are then pΣg⁺ + (p + q − 1)Σu⁺ + (p − 1)Πg + (p + q − 1)Πu, where g and u mean even and odd under inversion.

These multiplicities come from symmetry analysis and are taken as given. The theorems check their totals as algebraic identities, with n, p and q treated as real numbers.
-/

open Real

namespace CountingTheVibrationsOfALinear

/-- Without a centre of inversion, the n − 1 species Σ⁺ and the n − 2 doubly degenerate species Π add up to 3n − 5 degrees of freedom. -/
theorem vibration_count_without_inversion_centre (n : ℝ) (hn : 0 < n) :
    n - 1 + 2 * (n - 2) = 3 * n - 5 := by
  ring

/-- With a centre of inversion, the multiplicities p of Σg⁺, p + q − 1 of Σu⁺, p − 1 of Πg and p + q − 1 of Πu add up to 3(2p + q) − 5 when each Π species is counted twice. -/
theorem vibration_count_with_inversion_centre (p q : ℝ) (hp : 0 < p) :
    p + (p + q - 1) + 2 * (p - 1) + 2 * (p + q - 1) = 3 * (2 * p + q) - 5 := by
  ring

/-- For even n (p = n/2, q = 0), the n/2 species Σg⁺ and the n/2 − 1 sets Σu⁺ + Πg + Πu, each set of dimension 5, add up to 3n − 5 degrees of freedom. -/
theorem vibration_count_with_inversion_centre_even_atom_number (n : ℝ) (hn : 0 < n) :
    n / 2 + (n / 2 - 1) * 5 = 3 * n - 5 := by
  ring

/-- For odd n (p = (n − 1)/2, q = 1), the (n − 1)/2 sets Σg⁺ + Σu⁺ + Πu, each of dimension 4, and the (n − 3)/2 doubly degenerate species Πg add up to 3n − 5 degrees of freedom. -/
theorem vibration_count_with_inversion_centre_odd_atom_number (n : ℝ) (hn : 0 < n) :
    (n - 1) / 2 * 4 + (n - 3) / 2 * 2 = 3 * n - 5 := by
  ring

end CountingTheVibrationsOfALinear
